import Mathlib

/-!
# Energy distributions of sputtered atoms: emitted flux and atoms present above the target

Atoms leave a plane, uniform, infinitely wide target steadily and fly on without collisions or forces; none return. The emitted flux is taken to have the Thompson energy distribution, proportional to en/(en + ub)³ for all positive energies, and at every energy a cosine angular distribution. Here en is the kinetic energy of an atom and ub is the surface binding energy, both positive. The fraction of the emitted flux with energy below en is (en/(en + ub))². The atoms present in a volume above the target are weighted by the inverse of their speed relative to the flux, so their energy distribution is proportional to √en/(en + ub)³. All derivatives are taken with respect to en at fixed ub.
-/

open Real

namespace EnergyDistributionsOfSputteredAtomsEmitted

/-- The derivative of the flux fraction (en/(en + ub))² with respect to energy is the Thompson distribution 2·ub·en/(en + ub)³. -/
theorem deriv_flux_fraction_eq_thompson_distribution (en ub : ℝ) (hen : 0 < en) (hub : 0 < ub) :
    deriv (fun en ↦ (en / (en + ub)) ^ 2) en = 2 * ub * en / (en + ub) ^ 3 := by
  have hder : HasDerivAt (fun en ↦ (en / (en + ub)) ^ 2) _ en :=
    ((hasDerivAt_id' _).fun_div ((hasDerivAt_id' _).add_const ub) (by positivity)).fun_pow 2
  rw [hder.deriv]
  grind

/-- The energy distribution of the emitted flux, without its constant factor, has the slope (ub − 2·en)/(en + ub)⁴ at energy en. -/
theorem deriv_flux_energy_distribution (en ub : ℝ) (hen : 0 < en) (hub : 0 < ub) :
    deriv (fun en ↦ en / (en + ub) ^ 3) en = (ub - 2 * en) / (en + ub) ^ 4 := by
  have hder : HasDerivAt (fun en ↦ en / (en + ub) ^ 3) _ en :=
    (hasDerivAt_id' _).fun_div (((hasDerivAt_id' _).add_const ub).fun_pow 3) (by positivity)
  rw [hder.deriv]
  field_simp
  ring

/-- The energy distribution of the atoms present above the target, without its constant factor, has the slope (ub − 5·en)/(2·√en·(en + ub)⁴) at energy en. -/
theorem deriv_energy_distribution_of_atoms_present (en ub : ℝ) (hen : 0 < en) (hub : 0 < ub) :
    deriv (fun en ↦ √en / (en + ub) ^ 3) en = (ub - 5 * en) / (2 * √en * (en + ub) ^ 4) := by
  have hder : HasDerivAt (fun en ↦ √en / (en + ub) ^ 3) _ en :=
    ((hasDerivAt_id' _).sqrt (by positivity)).fun_div (((hasDerivAt_id' _).add_const ub).fun_pow 3) (by positivity)
  rw [hder.deriv]
  field_simp
  rw [Real.sq_sqrt (by positivity)]
  ring

end EnergyDistributionsOfSputteredAtomsEmitted
